import Mathlib

/-!
# Strain compatibility of a heated copper via in silicon

A copper via is bonded in a concentric silicon cylinder with a traction-free outer surface. Both are linear elastic and isotropic, with the same Young's modulus Y and Poisson's ratio nu. The axial strain is uniform and the net axial force is zero. f is the via's share of the cross-sectional area, and m = (α_v − α_s)ΔT is the misfit strain, with α_v and α_s the linear expansion coefficients of via and silicon and ΔT the temperature rise. Strains are counted from the freely expanded silicon, and tension is positive. ps is the contact pressure, so the radial stress at the interface is −ps, as are the radial and hoop stresses throughout the via. vz is the axial stress in the via; st and sz are the hoop and axial stresses in the silicon at the interface. The closed forms of these stresses are premises, with Y, m, f and nu positive and nu ≠ 1.
-/

open Real

namespace StrainCompatibilityOfAHeatedCopper

/-- With the given contact pressure and axial via stress, the axial strain of the via, misfit included, equals the via area fraction times the misfit strain. -/
theorem via_axial_strain_eq_area_fraction_mul_misfit (Y m f nu ps vz : ℝ) (hY : 0 < Y) (hm : 0 < m) (hf : 0 < f) (hnu : 0 < nu)
    (hne : 2 * (1 - nu) ≠ 0) (hne1 : 1 - nu ≠ 0)
    (eps : ps = (1 - f) * Y * m / (2 * (1 - nu))) (evz : vz = (-(1 - f)) * Y * m / (1 - nu)) :
    m + (vz + 2 * nu * ps) / Y = f * m := by
  subst evz eps
  field_simp
  ring

/-- With the given stresses in the silicon at the interface, the axial strain there by Hooke's law equals the via area fraction times the misfit strain. -/
theorem silicon_axial_strain_eq_area_fraction_mul_misfit (Y m f nu ps st sz : ℝ) (hY : 0 < Y) (hm : 0 < m) (hf : 0 < f) (hnu : 0 < nu)
    (hne : 2 * (1 - nu) ≠ 0) (hne1 : 1 - nu ≠ 0)
    (eps : ps = (1 - f) * Y * m / (2 * (1 - nu)))
    (est : st = (1 + f) * Y * m / (2 * (1 - nu))) (esz : sz = f * Y * m / (1 - nu)) :
    (sz - nu * (st - ps)) / Y = f * m := by
  subst esz est eps
  field_simp
  ring

/-- With the given stresses, the hoop strain of the via, misfit included, equals the hoop strain of the silicon at the interface. -/
theorem hoop_strains_match_at_interface (Y m f nu ps st sz vz : ℝ) (hY : 0 < Y) (hm : 0 < m) (hf : 0 < f) (hnu : 0 < nu)
    (hne : 2 * (1 - nu) ≠ 0) (hne1 : 1 - nu ≠ 0)
    (eps : ps = (1 - f) * Y * m / (2 * (1 - nu)))
    (est : st = (1 + f) * Y * m / (2 * (1 - nu))) (esz : sz = f * Y * m / (1 - nu))
    (evz : vz = (-(1 - f)) * Y * m / (1 - nu)) :
    m + ((-ps) - nu * ((-ps) + vz)) / Y = (st - nu * ((-ps) + sz)) / Y := by
  subst evz esz est eps
  field_simp
  ring

end StrainCompatibilityOfAHeatedCopper
